import Mathlib

/-!
# Ray angles on the rim of the accepted cone at a reflective mask

A reflective mask is imaged onto a wafer with numerical aperture NA and demagnifications M_x, M_y. The chief ray leaves the mask in the y–z plane at the angle θ to the normal, and S = sin θ. By the sine condition, the circular aperture at the wafer accepts mask rays whose direction cosines (p, q) fill an ellipse centred at (0, S), with semi-axes A = NA/M_x along x and B = NA/M_y along y. S, A and B are positive.

On the rim, p = A cos φ and q = S + B sin φ. With t = sin φ, the squared sine of a rim ray's angle to the normal is
f(t) = p² + q² = A² + S² + 2SBt − (A² − B²)t².
The outer edge ray in the plane of incidence has t = 1 and sine S + B.
-/

open Real

namespace RayAnglesOnTheRimOf

/-- The squared sine (S + B)² of the outer edge ray minus the squared sine f(t) of a rim ray factors as (1 − t)[2SB − (A² − B²)(1 + t)]. -/
theorem outer_edge_sine_sq_sub_rim_sine_sq_factorization (A B S t : ℝ) (hA : 0 < A) (hB : 0 < B) (hS : 0 < S) :
    (S + B) ^ 2 - (A ^ 2 + S ^ 2 + 2 * S * B * t - (A ^ 2 - B ^ 2) * t ^ 2) = (1 - t) * (2 * S * B - (A ^ 2 - B ^ 2) * (1 + t)) := by
  ring

/-- For A² ≠ B², the parabola f that gives the squared sine along the rim takes the value A²(1 + S²/(A² − B²)) at its vertex t = SB/(A² − B²). -/
theorem rim_sine_sq_parabola_value_at_vertex (A B S : ℝ) (hA : 0 < A) (hB : 0 < B) (hS : 0 < S) (hne : A ^ 2 - B ^ 2 ≠ 0) :
    A ^ 2 + S ^ 2 + 2 * S * B * (S * B / (A ^ 2 - B ^ 2)) - (A ^ 2 - B ^ 2) * (S * B / (A ^ 2 - B ^ 2)) ^ 2 = A ^ 2 * (1 + S ^ 2 / (A ^ 2 - B ^ 2)) := by
  field_simp
  ring

end RayAnglesOnTheRimOf
